import Mathlib

/-!
# Net mass change and crossover temperature in AlF₃ deposition and etching

Each cycle of exposure to trimethylaluminium and HF both deposits AlF₃ on a film and etches AlF₃ from it. At temperature tt, the deposited mass per unit area and cycle is taken as a1·exp(−e1/(rg·tt)) and the etched mass as a2·exp(−e2/(rg·tt)). Here a1 and a2 are the constant prefactors, e1 and e2 the constant molar activation energies, and rg is the gas constant. The net mass change is the deposited mass minus the etched mass.

The crossover temperature Tw, at which the two masses are equal, is expressed through their ratio at a reference temperature t0: w is the natural logarithm of etched mass over deposited mass at t0, and dd is the energy difference e2 − e1. Both w and dd are taken as positive.
-/

open Real

namespace NetMassChangeAndCrossoverTemperature

/-- The derivative of the net mass change per cycle with respect to temperature is e1 times the deposited mass minus e2 times the etched mass, divided by rg·tt². -/
theorem deriv_net_mass_change_wrt_temperature (tt a1 a2 e1 e2 rg : ℝ) (htt : 0 < tt) (ha1 : 0 < a1) (ha2 : 0 < a2) (he1 : 0 < e1)
    (he2 : 0 < e2) (hrg : 0 < rg) :
    deriv (fun tt ↦ a1 * exp ((-e1) / (rg * tt)) - a2 * exp ((-e2) / (rg * tt))) tt = (e1 * a1 * exp ((-e1) / (rg * tt)) - e2 * a2 * exp ((-e2) / (rg * tt))) / (rg * tt ^ 2) := by
  have hder : HasDerivAt (fun tt ↦ a1 * exp ((-e1) / (rg * tt)) - a2 * exp ((-e2) / (rg * tt))) _ tt :=
    (((hasDerivAt_const _ (-e1)).fun_div ((hasDerivAt_id' _).const_mul rg) (by positivity)).exp.const_mul a1).fun_sub (((hasDerivAt_const _ (-e2)).fun_div ((hasDerivAt_id' _).const_mul rg) (by positivity)).exp.const_mul a2)
  rw [hder.deriv]
  field_simp
  ring

/-- With the mass ratio at the reference temperature t0 held fixed, the derivative of the crossover temperature with respect to the energy difference dd is (Tw/dd)·(1 − Tw/t0). -/
theorem deriv_crossover_temperature_wrt_energy_difference (t0 dd rg w Tw : ℝ) (ht0 : 0 < t0) (hdd : 0 < dd) (hrg : 0 < rg) (hw : 0 < w)
    (eTw : Tw = 1 / (1 / t0 + rg * w / dd)) :
    deriv (fun dd ↦ 1 / (1 / t0 + rg * w / dd)) dd = Tw / dd * (1 - Tw / t0) := by
  subst eTw
  have hder : HasDerivAt (fun dd ↦ 1 / (1 / t0 + rg * w / dd)) _ dd :=
    (hasDerivAt_const _ 1).fun_div (((hasDerivAt_const _ (rg * w)).fun_div (hasDerivAt_id' _) (by positivity)).const_add (1 / t0)) (by positivity)
  rw [hder.deriv]
  field_simp
  ring

end NetMassChangeAndCrossoverTemperature
